import Mathlib

/-!
# Growth of Al₂Cu particles by grain-boundary diffusion

A spherical Al₂Cu particle is cut through its centre by a grain boundary, an unbounded sheet of width d1 and diffusivity D1 that carries Cu to it by steady diffusion. Concentrations count Cu atoms per volume of the boundary: cR at the particle's edge, cb at lam times the particle radius from its centre. The concentration between them is taken as logarithmic in the distance.

In the first two theorems b is the particle radius, and in the second r is the distance from the centre. In the third, r is the particle radius and s the critical radius, at which a particle neither grows nor shrinks. There cb − cR is taken as c1·l1·(1/s − 1/r), where c1 is the equilibrium concentration at a flat interface and l1 = 2σ·o1/(k_B·T), with σ the effective interfacial energy. Each arriving Cu atom adds the volume o1.
-/

open Real

namespace GrowthOfAlCuParticlesBy

/-- At the distance lam·b from the particle's centre, the logarithmic concentration profile takes the value cb. -/
theorem concentration_at_outer_radius (b cR cb lam : ℝ) (hb : 0 < b) (hcR : 0 < cR) (hcb : 0 < cb) (hlam : 0 < lam)
    (hne : log lam ≠ 0) :
    cR + (cb - cR) * log (lam * b / b) / log lam = cb := by
  field_simp
  ring

/-- For the logarithmic profile, the inflow of Cu atoms through a circle of radius r in the boundary, 2π·r·d1·D1 times the concentration gradient, is 2π·d1·D1·(cb − cR)/log lam. It is the same at every distance r. -/
theorem grain_boundary_inflow_of_log_profile (r b cR cb lam d1 D1 : ℝ) (hr : 0 < r) (hb : 0 < b) (hcR : 0 < cR) (hcb : 0 < cb)
    (hlam : 0 < lam) (hd1 : 0 < d1) (hD1 : 0 < D1) (hne : log lam ≠ 0) :
    2 * π * r * d1 * D1 * deriv (fun r ↦ cR + (cb - cR) * log (r / b) / log lam) r = 2 * π * d1 * D1 * (cb - cR) / log lam := by
  have hder : HasDerivAt (fun r ↦ cR + (cb - cR) * log (r / b) / log lam) _ r :=
    (((((hasDerivAt_id' _).div_const b).log (by positivity)).const_mul (cb - cR)).div_const (log lam)).const_add cR
  rw [hder.deriv]
  field_simp

/-- The volume that the inflow adds per time, divided by the particle's surface area 4π·r², equals A·(1/r²)·(1/s − 1/r) with A = d1·D1·o1·c1·l1/(2·log lam). -/
theorem growth_rate_from_grain_boundary_inflow (s r lam d1 D1 c1 l1 o1 : ℝ) (hs : 0 < s) (hr : 0 < r) (hlam : 0 < lam) (hd1 : 0 < d1)
    (hD1 : 0 < D1) (hc1 : 0 < c1) (hl1 : 0 < l1) (ho1 : 0 < o1) (hne : log lam ≠ 0)
    (hne1 : 2 * log lam ≠ 0) :
    o1 * 2 * π * d1 * D1 * c1 * l1 * (1 / s - 1 / r) / log lam / (4 * π * r ^ 2) = d1 * D1 * o1 * c1 * l1 / (2 * log lam) * (1 / r ^ 2) * (1 / s - 1 / r) := by
  field_simp
  ring

end GrowthOfAlCuParticlesBy
